import Mathlib

/-!
# Hall anisotropy factor of many-valley cubic semiconductors

Electrons occupy equivalent ellipsoidal valleys of a cubic crystal, each valley an ellipsoid of revolution. The Boltzmann equation, to first order in the electric and magnetic fields, gives the Hall coefficient R_H = −(r/(n e))·Ak, where n is the electron density, e > 0 the elementary charge, r = ⟨τ²⟩/⟨τ⟩² the factor from the energy dependence of the relaxation time τ, and Ak the Hall anisotropy factor.

ml and mt are the effective masses along and across the valley axis, τₗ and τₜ the matching relaxation times. The parameter kk = (ml/mt)(τₜ/τₗ) is taken as independent of energy. For τₗ = τₜ it becomes ml/mt, and the conductivity mass m_c and Hall mass m_H are defined by 1/m_c = (1/ml + 2/mt)/3 and 1/m_H² = (1/mt² + 2/(ml·mt))/3.
-/

open Real

namespace HallAnisotropyFactorOfManyValley

/-- The Hall anisotropy factor equals 1 minus the square of (kk − 1)/(2kk + 1). -/
theorem hall_anisotropy_factor_eq_one_sub_sq (kk Ak : ℝ) (hkk : 0 < kk) (eAk : Ak = 3 * kk * (kk + 2) / (2 * kk + 1) ^ 2) :
    Ak = 1 - ((kk - 1) / (2 * kk + 1)) ^ 2 := by
  subst eAk
  field_simp
  ring

/-- The quantity (kk − 1)/(2kk + 1), whose square is the difference between 1 and the anisotropy factor, equals 1/2 − 3/(2(2kk + 1)). -/
theorem anisotropy_deviation_eq_half_sub (kk : ℝ) (hkk : 0 < kk) :
    (kk - 1) / (2 * kk + 1) = 1 / 2 - 3 / (2 * (2 * kk + 1)) := by
  field_simp
  ring

/-- The squared ratio of conductivity mass to Hall mass, (m_c/m_H)², equals the expression for the Hall anisotropy factor at kk = ml/mt. -/
theorem conductivity_hall_mass_ratio_sq_eq_anisotropy_factor (ml mt : ℝ) (hml : 0 < ml) (hmt : 0 < mt) :
    (1 / mt ^ 2 + 2 / (ml * mt)) / 3 / ((1 / ml + 2 / mt) / 3) ^ 2 = 3 * (ml / mt) * (ml / mt + 2) / (2 * (ml / mt) + 1) ^ 2 := by
  field_simp
  ring

end HallAnisotropyFactorOfManyValley
